import Mathlib

/-!
# Kerr oscillator in the truncated Wigner approximation

A closed bosonic mode with Kerr Hamiltonian H = (U/2)a†a†aa starts in a coherent state |α⟩; time is τ = Ut/ħ. The truncated Wigner approximation drops the third derivatives from the equation of motion of the Wigner function W(β). It gives an amplitude ⟨a⟩ = A_T with |A_T|/√N = exp[−(Nτ²/2)/(1 + τ²/4)]/(1 + τ²/4), where N = |α|². This formula is taken as given.

In the theorems, b and bc stand for the phase-space variables β and β*, treated as independent positive real variables; derivatives are with respect to bc. The symbol am is α, taken real and positive. Wcoh = exp[−2(b − am)(bc − am)] is the coherent state's Wigner function without its normalization factor 2/π. M is the mean occupation N. The Weyl symbol of H, divided by U, is (b²bc² − 2b·bc + 1/2)/2.
-/

open Real

namespace KerrOscillatorInTheTruncatedWigner

/-- The operator β + (1/2)∂/∂β*, which corresponds to multiplying the density operator by a from the left, multiplies the coherent state's Wigner function by α. Here β, β* and α are positive real variables. -/
theorem annihilation_rule_on_coherent_wigner_function_gives_alpha (b bc am Wcoh : ℝ) (hb : 0 < b) (hbc : 0 < bc) (ham : 0 < am)
    (eWcoh : Wcoh = exp ((-2) * (b - am) * (bc - am))) :
    b * Wcoh + deriv (fun bc ↦ exp ((-2) * (b - am) * (bc - am))) bc / 2 = am * Wcoh := by
  subst eWcoh
  have hder : HasDerivAt (fun bc ↦ exp ((-2) * (b - am) * (bc - am))) _ bc :=
    (((hasDerivAt_id' _).sub_const am).const_mul ((-2) * (b - am))).exp
  rw [hder.deriv]
  ring

/-- The derivative with respect to β* of the Weyl symbol of the Kerr Hamiltonian, in units of U, is (ββ* − 1)β, with β and β* treated as independent positive real variables. -/
theorem derivative_of_kerr_weyl_symbol (b bc : ℝ) (hb : 0 < b) (hbc : 0 < bc) :
    deriv (fun bc ↦ (b ^ 2 * bc ^ 2 - 2 * b * bc + 1 / 2) / 2) bc = (b * bc - 1) * b := by
  have hder : HasDerivAt (fun bc ↦ (b ^ 2 * bc ^ 2 - 2 * b * bc + 1 / 2) / 2) _ bc :=
    (((((hasDerivAt_id' _).fun_pow 2).const_mul (b ^ 2)).fun_sub ((hasDerivAt_id' _).const_mul (2 * b))).add_const (1 / 2)).div_const 2
  rw [hder.deriv]
  ring

/-- At the quantum revival time τ = 2π, the expression for the truncated modulus |A_T|/√N equals exp[−2Nπ²/(1 + π²)]/(1 + π²). -/
theorem truncated_modulus_at_revival_time (M : ℝ) (hM : 0 < M) :
    exp ((-(M * (2 * π) ^ 2 / 2)) / (1 + (2 * π) ^ 2 / 4)) / (1 + (2 * π) ^ 2 / 4) = exp ((-2) * M * π ^ 2 / (1 + π ^ 2)) / (1 + π ^ 2) := by
  ring

end KerrOscillatorInTheTruncatedWigner
